import Mathlib

/-!
# Width ratio and average delay of a complementary inverter with unequal mobilities

Identical complementary inverters form a chain. Their square-law transistors differ only in width (Wn, Wp) and mobility (m1 n-channel, m2 p-channel); each loads the output with capacitance c per width. With r = Wp/Wn and s = √(m1/m2), the step-response delay to half supply, averaged over both edges, is τ = (K/2)(1+r)(1/m1+1/(r·m2)), with K independent of widths and mobilities. Its minimum, at r = s, is τ_min = K(1+s)²/(2·m1).

For output voltage v and gate overdrive u, the linear-regime n-channel current is βn(u·v−v²/2); βn and βp are the current factors. In the switching voltage (input equals output), k = √(βp/βn), va is the threshold voltage and vb the overdrive, so va+vb is the supply. With wiring capacitance Cw at fixed Wn, w = Cw/(c·Wn); at fixed total width, w = Cw, cn = c and va = Wn+Wp.
-/

open Real

namespace WidthRatioAndAverageDelayOf

/-- The reciprocal of u·v − v²/2, the linear-regime current divided by βn, splits into the partial fractions (1/v + 1/(2u − v))/u. -/
theorem inverse_linear_regime_current_partial_fractions (v u : ℝ) (hv : 0 < v) (hu : 0 < u) (hne : u * v - v ^ 2 / 2 ≠ 0) (hne1 : 2 * u - v ≠ 0) :
    1 / (u * v - v ^ 2 / 2) = (1 / v + 1 / (2 * u - v)) / u := by
  grind

/-- The derivative of ln(v/(2u − v))/u with respect to the output voltage v is 1/(u·v − v²/2), which is βn divided by the linear-regime current. -/
theorem inverse_linear_regime_current_antiderivative (v u : ℝ) (hv : 0 < v) (hu : 0 < u) (hne : 2 * u - v ≠ 0) (hne1 : u * v - v ^ 2 / 2 ≠ 0) :
    deriv (fun v ↦ log (v / (2 * u - v)) / u) v = 1 / (u * v - v ^ 2 / 2) := by
  have hder : HasDerivAt (fun v ↦ log (v / (2 * u - v)) / u) _ v :=
    (((hasDerivAt_id' _).fun_div ((hasDerivAt_id' _).const_sub (2 * u)) hne).log (by positivity)).div_const u
  rw [hder.deriv]
  field_simp
  ring

/-- The scaled average delay 2τ/K expands into 1/m1 + 1/m2, which does not contain the width ratio r, plus the terms r/m1 and 1/(r·m2). -/
theorem average_delay_expansion (r m1 m2 : ℝ) (hr : 0 < r) (hm1 : 0 < m1) (hm2 : 0 < m2) :
    (1 + r) * (1 / m1 + 1 / (r * m2)) = 1 / m1 + 1 / m2 + r / m1 + 1 / (r * m2) := by
  field_simp
  ring

/-- The ratio τ/τ_min = (1 + r)(1 + s²/r)/(1 + s)² equals 1 + (r − s)²/(r(1 + s)²). -/
theorem delay_relative_to_minimum (r s : ℝ) (hr : 0 < r) (hs : 0 < s) :
    (1 + r) * (1 + s ^ 2 / r) / (1 + s) ^ 2 = 1 + (r - s) ^ 2 / (r * (1 + s) ^ 2) := by
  field_simp
  ring

/-- The scaled average delay 2·m1·τ/K = (1 + r)(1 + s²/r) is unchanged when the width ratio r is replaced by s²/r. -/
theorem delay_invariant_under_r_to_s_sq_div_r (r s : ℝ) (hr : 0 < r) (hs : 0 < s) :
    (1 + s ^ 2 / r) * (1 + s ^ 2 / (s ^ 2 / r)) = (1 + r) * (1 + s ^ 2 / r) := by
  field_simp

/-- For equal widths, r = 1, the ratio τ/τ_min equals 1 + ((s − 1)/(s + 1))². -/
theorem relative_delay_at_equal_widths (s : ℝ) (hs : 0 < s) :
    (1 + 1) * (1 + s ^ 2 / 1) / (1 + s) ^ 2 = 1 + ((s - 1) / (s + 1)) ^ 2 := by
  field_simp
  ring

/-- For equal current factors, r = s², the ratio τ/τ_min equals 1 + ((s − 1)/(s + 1))², the same value as for equal widths. -/
theorem relative_delay_at_equal_current_factors (s : ℝ) (hs : 0 < s) :
    (1 + s ^ 2) * (1 + s ^ 2 / s ^ 2) / (1 + s) ^ 2 = 1 + ((s - 1) / (s + 1)) ^ 2 := by
  field_simp
  ring

/-- The switching voltage (va + k·vb)/(1 + k) equals half the supply, (va + vb)/2, plus (k − 1)/(k + 1) times the difference between half the supply and the threshold voltage va. -/
theorem switching_voltage_offset_from_half_supply (k va vb : ℝ) (hk : 0 < k) (hva : 0 < va) (hvb : 0 < vb) :
    (va + k * vb) / (1 + k) = (va + vb) / 2 + ((va + vb) / 2 - va) * (k - 1) / (k + 1) := by
  field_simp
  ring

/-- With the relative wiring load w = Cw/(c·Wn), the scaled average delay 2τ/K = (1 + w + r)(1/m1 + 1/(r·m2)) expands into (1 + w)/m1 + 1/m2 + r/m1 + (1 + w)/(r·m2). -/
theorem average_delay_expansion_with_wiring_load (r m1 m2 w : ℝ) (hr : 0 < r) (hm1 : 0 < m1) (hm2 : 0 < m2) (hw : 0 < w) :
    (1 + w + r) * (1 / m1 + 1 / (r * m2)) = (1 + w) / m1 + 1 / m2 + r / m1 + (1 + w) / (r * m2) := by
  field_simp
  ring

/-- At total width va and wiring capacitance w, the scaled average delay 2·cn·τ/K is the load cn·va + w times 1/(m1·Wn) + 1/(m2·Wp), with Wn = va/(1 + r) and Wp = r·va/(1 + r). This equals its value without wiring multiplied by 1 + w/(cn·va), a factor that does not contain r. -/
theorem wiring_load_scales_delay_at_fixed_total_width (r m1 m2 w cn va : ℝ) (hr : 0 < r) (hm1 : 0 < m1) (hm2 : 0 < m2) (hw : 0 < w)
    (hcn : 0 < cn) (hva : 0 < va) :
    (cn * va + w) * ((1 + r) / (m1 * va) + (1 + r) / (m2 * r * va)) = cn * (1 + w / (cn * va)) * (1 + r) * (1 / m1 + 1 / (r * m2)) := by
  field_simp

end WidthRatioAndAverageDelayOf
